import Mathlib

/-!
# Second-order exchange coupling and charge transfer of a phosphorus donor pair in silicon

Two phosphorus donors A and B in silicon, with one orbital each, share two electrons in the Pariser–Parr–Pople model. Here ts is the hopping energy t (matrix element −t), ks is K = U − V, the on-site minus the intersite Coulomb energy, and ds is the energy Δ by which an electric field puts site B above site A. The ionic structures A⁻B⁺ and A⁺B⁻ lie K − Δ and K + Δ above the neutral ones. For Δ < K, eliminating them shows that the singlet–triplet splitting solves y = G(y), where y is minus the singlet energy and G(y) = 2t²[1/(K − Δ + y) + 1/(K + Δ + y)]. The second-order ionic weights in the singlet are 2t²/(K ∓ Δ)². These expressions are taken as given. The theorems assume t, K, Δ > 0 and K ≠ Δ.
-/

open Real

namespace SecondOrderExchangeCouplingAndCharge

/-- The second-order exchange coupling J = G(0) = 2t²[1/(K − Δ) + 1/(K + Δ)] equals 4t²K/(K² − Δ²). -/
theorem second_order_exchange_coupling_closed_form (ts ks ds : ℝ) (hts : 0 < ts) (hks : 0 < ks) (hds : 0 < ds) (hne : ks - ds + 0 ≠ 0)
    (hne1 : ks + ds + 0 ≠ 0) (hne2 : ks ^ 2 - ds ^ 2 ≠ 0) :
    2 * ts ^ 2 * (1 / (ks - ds + 0) + 1 / (ks + ds + 0)) = 4 * ts ^ 2 * ks / (ks ^ 2 - ds ^ 2) := by
  field_simp
  ring

/-- Minus the derivative of G(y) with respect to y at y = 0 equals 4t²(K² + Δ²)/(K² − Δ²)². -/
theorem negative_slope_of_splitting_function_at_zero (ts ks ds : ℝ) (hts : 0 < ts) (hks : 0 < ks) (hds : 0 < ds) (hne : ks - ds + 0 ≠ 0)
    (hne1 : ks + ds + 0 ≠ 0) (hne2 : (ks ^ 2 - ds ^ 2) ^ 2 ≠ 0) :
    -deriv (fun y ↦ 2 * ts ^ 2 * (1 / (ks - ds + y) + 1 / (ks + ds + y))) 0 = 4 * ts ^ 2 * (ks ^ 2 + ds ^ 2) / (ks ^ 2 - ds ^ 2) ^ 2 := by
  have hder : HasDerivAt (fun y ↦ 2 * ts ^ 2 * (1 / (ks - ds + y) + 1 / (ks + ds + y))) _ 0 :=
    (((hasDerivAt_const _ 1).fun_div ((hasDerivAt_id' _).const_add (ks - ds)) (by positivity)).fun_add ((hasDerivAt_const _ 1).fun_div ((hasDerivAt_id' _).const_add (ks + ds)) (by positivity))).const_mul (2 * ts ^ 2)
  rw [hder.deriv]
  grind

/-- The second-order excess electron population on A in the singlet, written as the difference 2t²[1/(K − Δ)² − 1/(K + Δ)²] of the weights of A⁻B⁺ and A⁺B⁻, equals 8t²KΔ/(K² − Δ²)². -/
theorem second_order_charge_transfer_closed_form (ts ks ds : ℝ) (hts : 0 < ts) (hks : 0 < ks) (hds : 0 < ds) (hne : (ks - ds) ^ 2 ≠ 0)
    (hne1 : (ks ^ 2 - ds ^ 2) ^ 2 ≠ 0) :
    2 * ts ^ 2 * (1 / (ks - ds) ^ 2 - 1 / (ks + ds) ^ 2) = 8 * ts ^ 2 * ks * ds / (ks ^ 2 - ds ^ 2) ^ 2 := by
  grind

end SecondOrderExchangeCouplingAndCharge
